# Hermitian spin matrices related by one similarity transformation are unitarily equivalent

Let $\sigma_x$ be the first Pauli matrix: the matrix $S=2\sigma_x$ is not unitary, yet it satisfies $A_iS=SB_i$ when the $A_i$ are the spin-one-half matrices $s_x,s_y,s_z$ and the $B_i$ are $s_x,-s_y,-s_z$, and since $SS^\dagger=4\cdot 1$, the factor $(SS^\dagger)^{-1/2}=\tfrac12$ turns it into the unitary $\sigma_x$, which relates the same matrices. The Lean file below proves that an invertible $S$ between two families of Hermitian matrices of the same finite size can always be replaced by a unitary matrix, and applies this to spin.

```lean
import Mathlib

open Matrix

open scoped ComplexOrder

namespace SpinUnitaryEquivalence

noncomputable section

variable {n ι : Type*} [Fintype n]

/-- The matrix `S` intertwines the families `A` and `B`: `A i S = S B i` for every `i`. -/
def Intertwines (A : ι → Matrix n n ℂ) (S : Matrix n n ℂ) (B : ι → Matrix n n ℂ) : Prop :=
  ∀ i, A i * S = S * B i

/-- Three Hermitian matrices that obey the cyclic angular momentum relations, with `ħ = 1`. -/
structure IsSpinTriple (A : Fin 3 → Matrix n n ℂ) : Prop where
  herm : ∀ i, (A i).IsHermitian
  comm_xy : A 0 * A 1 - A 1 * A 0 = Complex.I • A 2
  comm_yz : A 1 * A 2 - A 2 * A 1 = Complex.I • A 0
  comm_zx : A 2 * A 0 - A 0 * A 2 = Complex.I • A 1

/-- If `S` intertwines two families of Hermitian matrices, then `S S†` commutes with every
member of the first family. -/
theorem gram_commutes {A B : ι → Matrix n n ℂ} {S : Matrix n n ℂ}
    (hA : ∀ i, (A i).IsHermitian) (hB : ∀ i, (B i).IsHermitian)
    (h : Intertwines A S B) (i : ι) : A i * (S * Sᴴ) = S * Sᴴ * A i := by
  -- the adjoint of the intertwining relation
  have h' := congrArg conjTranspose (h i)
  rw [conjTranspose_mul, conjTranspose_mul, (hA i).eq, (hB i).eq] at h'
  rw [← Matrix.mul_assoc, h i, Matrix.mul_assoc, ← h', Matrix.mul_assoc]

variable [DecidableEq n]


/-- A diagonal matrix with positive entries has a Hermitian inverse square root, which commutes
with every matrix that commutes with the diagonal matrix. -/
theorem diagonal_inverse_sqrt (d : n → ℝ) (hd : ∀ j, 0 < d j) :
    ∃ E : Matrix n n ℂ, Eᴴ = E ∧ E * diagonal (fun j => (d j : ℂ)) * E = 1 ∧
      ∀ N : Matrix n n ℂ, N * diagonal (fun j => (d j : ℂ)) = diagonal (fun j => (d j : ℂ)) * N →
        N * E = E * N := by
  obtain ⟨e, he, hde⟩ : ∃ e : n → ℝ, (∀ j, e j * d j * e j = 1) ∧
      ∀ i j, d i = d j → e i = e j := by
    refine ⟨fun j => (√(d j))⁻¹, fun j => ?_, fun i j hij => by simp only [hij]⟩
    have h := Real.mul_self_sqrt (hd j).le
    have h' := (Real.sqrt_pos.2 (hd j)).ne'
    have h2 : (√(d j))⁻¹ * (√(d j) * √(d j)) * (√(d j))⁻¹ = 1 := by field_simp
    rwa [h] at h2
  refine ⟨diagonal (fun j => (e j : ℂ)), ?_, ?_, fun N hN => ?_⟩
  · rw [diagonal_conjTranspose]
    congr 1
    funext j
    simp
  · rw [diagonal_mul_diagonal, diagonal_mul_diagonal, ← diagonal_one]
    congr 1
    funext j
    exact_mod_cast he j
  · -- `N` has no entries between different eigenvalues
    ext i j
    have h := congrFun (congrFun hN i) j
    rw [mul_diagonal, diagonal_mul] at h ⊢
    by_cases hij : d i = d j
    · rw [hde i j hij, mul_comm]
    · have h0 : ((d i : ℂ) - d j) * N i j = 0 := by linear_combination -h
      have h1 : (d i : ℂ) - d j ≠ 0 := sub_ne_zero.2 (by exact_mod_cast hij)
      rw [(mul_eq_zero.1 h0).resolve_left h1, zero_mul, mul_zero]

/-- For invertible `S` the matrix `S S†` has a Hermitian inverse square root, which commutes
with every matrix that commutes with `S S†`. -/
theorem gram_inverse_sqrt {S : Matrix n n ℂ} (hS : IsUnit S) :
    ∃ R : Matrix n n ℂ, Rᴴ = R ∧ R * (S * Sᴴ) * R = 1 ∧
      ∀ M : Matrix n n ℂ, M * (S * Sᴴ) = S * Sᴴ * M → M * R = R * M := by
  have hP : (S * Sᴴ).PosSemidef := posSemidef_self_mul_conjTranspose S
  have hH : (S * Sᴴ).IsHermitian := hP.isHermitian
  -- spectral decomposition with positive eigenvalues
  obtain ⟨V, d, hV, hV', hd, hPd⟩ : ∃ (V : Matrix n n ℂ) (d : n → ℝ), Vᴴ * V = 1 ∧
      V * Vᴴ = 1 ∧ (∀ j, 0 < d j) ∧ S * Sᴴ = V * diagonal (fun j => (d j : ℂ)) * Vᴴ := by
    refine ⟨hH.eigenvectorUnitary, hH.eigenvalues, mem_unitaryGroup_iff'.1
      hH.eigenvectorUnitary.2, mem_unitaryGroup_iff.1 hH.eigenvectorUnitary.2, fun j => ?_, ?_⟩
    · refine lt_of_le_of_ne (hP.eigenvalues_nonneg j) fun h => ?_
      have h0 : S.det ≠ 0 := ((isUnit_iff_isUnit_det S).1 hS).ne_zero
      have hdet : (S * Sᴴ).det ≠ 0 := by
        rw [det_mul, det_conjTranspose]
        exact mul_ne_zero h0 (star_ne_zero.2 h0)
      rw [hH.det_eq_prod_eigenvalues] at hdet
      exact hdet (Finset.prod_eq_zero (Finset.mem_univ j) (by simp [← h]))
    · have h := hH.spectral_theorem
      rw [Unitary.conjStarAlgAut_apply] at h
      exact h
  obtain ⟨E, hE, hEDE, hcomm⟩ := diagonal_inverse_sqrt d hd
  rw [hPd]
  generalize diagonal (fun j => (d j : ℂ)) = D at hEDE hcomm ⊢
  refine ⟨V * E * Vᴴ, ?_, ?_, fun M hM => ?_⟩
  · rw [conjTranspose_mul, conjTranspose_mul, conjTranspose_conjTranspose, hE, Matrix.mul_assoc]
  · calc V * E * Vᴴ * (V * D * Vᴴ) * (V * E * Vᴴ)
        = V * (E * (Vᴴ * V) * D * (Vᴴ * V) * E) * Vᴴ := by simp only [Matrix.mul_assoc]
      _ = 1 := by rw [hV, mul_one, mul_one, hEDE, mul_one, hV']
  · -- pass to the eigenbasis, commute there, and return
    have hN : Vᴴ * M * V * D = D * (Vᴴ * M * V) := by
      calc Vᴴ * M * V * D = Vᴴ * M * V * D * (Vᴴ * V) := by rw [hV, mul_one]
        _ = Vᴴ * (M * (V * D * Vᴴ)) * V := by simp only [Matrix.mul_assoc]
        _ = Vᴴ * (V * D * Vᴴ * M) * V := by rw [hM]
        _ = (Vᴴ * V) * D * (Vᴴ * M * V) := by simp only [Matrix.mul_assoc]
        _ = D * (Vᴴ * M * V) := by rw [hV, one_mul]
    calc M * (V * E * Vᴴ) = (V * Vᴴ) * (M * (V * E * Vᴴ)) := by rw [hV', one_mul]
      _ = V * (Vᴴ * M * V * E) * Vᴴ := by simp only [Matrix.mul_assoc]
      _ = V * (E * (Vᴴ * M * V)) * Vᴴ := by rw [hcomm _ hN]
      _ = V * E * Vᴴ * M * (V * Vᴴ) := by simp only [Matrix.mul_assoc]
      _ = V * E * Vᴴ * M := by rw [hV', mul_one]

/-- Let an invertible matrix intertwine a family of Hermitian matrices `A` with a family `B`.
Then some unitary matrix intertwines them if and only if every `B i` is Hermitian. -/
theorem unitary_equivalence_iff {A B : ι → Matrix n n ℂ} {S : Matrix n n ℂ}
    (hA : ∀ i, (A i).IsHermitian) (hS : IsUnit S) (h : Intertwines A S B) :
    (∃ U ∈ unitaryGroup n ℂ, Intertwines A U B) ↔ ∀ i, (B i).IsHermitian := by
  constructor
  · rintro ⟨U, hU, hAU⟩ i
    have hU' : Uᴴ * U = 1 := mem_unitaryGroup_iff'.1 hU
    have hBi : B i = Uᴴ * A i * U := by
      rw [Matrix.mul_assoc, hAU i, ← Matrix.mul_assoc, hU', one_mul]
    rw [hBi]
    exact isHermitian_conjTranspose_mul_mul U (hA i)
  · intro hB
    obtain ⟨R, hR, hR1, hRc⟩ := gram_inverse_sqrt hS
    -- `R * S` is unitary and intertwines the families
    refine ⟨R * S, mem_unitaryGroup_iff.2 ?_, fun i => ?_⟩
    · rw [star_eq_conjTranspose, conjTranspose_mul, hR, ← hR1]
      simp only [Matrix.mul_assoc]
    · rw [← Matrix.mul_assoc, hRc _ (gram_commutes hA hB h i), Matrix.mul_assoc, h i,
        Matrix.mul_assoc]

/-- An invertible intertwiner carries a relation `[A i, A j] = I A k`, where `I` is the imaginary
unit, over to the family `B`. -/
theorem commutator_transport {A B : ι → Matrix n n ℂ} {S : Matrix n n ℂ} (hS : IsUnit S)
    (h : Intertwines A S B) {i j k : ι} (hA : A i * A j - A j * A i = Complex.I • A k) :
    B i * B j - B j * B i = Complex.I • B k := by
  apply hS.mul_left_cancel
  calc S * (B i * B j - B j * B i) = S * B i * B j - S * B j * B i := by noncomm_ring
    _ = A i * S * B j - A j * S * B i := by rw [h i, h j]
    _ = A i * (S * B j) - A j * (S * B i) := by simp only [Matrix.mul_assoc]
    _ = A i * (A j * S) - A j * (A i * S) := by rw [h i, h j]
    _ = (A i * A j - A j * A i) * S := by noncomm_ring
    _ = S * (Complex.I • B k) := by rw [hA, Matrix.smul_mul, h k, Matrix.mul_smul]

/-- If an invertible matrix intertwines a spin triple `A` with three Hermitian matrices `B`,
then `B` is a spin triple and some unitary matrix intertwines `A` with `B`. -/
theorem spin_unitary_equivalence {A B : Fin 3 → Matrix n n ℂ} {S : Matrix n n ℂ}
    (hA : IsSpinTriple A) (hB : ∀ i, (B i).IsHermitian) (hS : IsUnit S)
    (h : Intertwines A S B) :
    IsSpinTriple B ∧ ∃ U ∈ unitaryGroup n ℂ, Intertwines A U B :=
  ⟨⟨hB, commutator_transport hS h hA.comm_xy, commutator_transport hS h hA.comm_yz,
    commutator_transport hS h hA.comm_zx⟩, (unitary_equivalence_iff hA.herm hS h).2 hB⟩


/-- The spin-one-half matrices, half the Pauli matrices. -/
def spinHalf : Fin 3 → Matrix (Fin 2) (Fin 2) ℂ :=
  ![!![0, 1 / 2; 1 / 2, 0], !![0, -Complex.I / 2; Complex.I / 2, 0], !![1 / 2, 0; 0, -1 / 2]]

/-- The spin-one-half matrices after a half-turn about the x axis. -/
def spinHalfTurned : Fin 3 → Matrix (Fin 2) (Fin 2) ℂ :=
  ![spinHalf 0, -spinHalf 1, -spinHalf 2]

/-- The spin-one-half matrices form a spin triple, and the invertible matrix with rows `(0, 2)`
and `(2, 0)` intertwines them with the turned matrices, which are Hermitian. -/
theorem spinHalf_witness :
    IsSpinTriple spinHalf ∧ (∀ i, (spinHalfTurned i).IsHermitian) ∧
      IsUnit (!![0, 2; 2, 0] : Matrix (Fin 2) (Fin 2) ℂ) ∧
      Intertwines spinHalf !![0, 2; 2, 0] spinHalfTurned := by
  have hH : ∀ i, (spinHalf i).IsHermitian := by
    intro i
    refine IsHermitian.ext fun a b => ?_
    fin_cases i <;> fin_cases a <;> fin_cases b <;> simp [spinHalf]
  refine ⟨⟨hH, ?_, ?_, ?_⟩, fun i => ?_, ?_, fun i => ?_⟩
  iterate 3
    · ext a b
      fin_cases a <;> fin_cases b <;>
        simp [spinHalf] <;> ring_nf <;>
        norm_num [Complex.I_sq]

  · fin_cases i
    · exact hH 0
    · exact (hH 1).neg
    · exact (hH 2).neg
  · rw [isUnit_iff_isUnit_det, isUnit_iff_ne_zero, det_fin_two_of]
    norm_num
  · ext a b
    fin_cases i <;> fin_cases a <;> fin_cases b <;>
      simp [spinHalf, spinHalfTurned, Matrix.mul_apply, Fin.sum_univ_two] <;> ring

end

end SpinUnitaryEquivalence
```

```lean
#print axioms SpinUnitaryEquivalence.spin_unitary_equivalence
```

```
'SpinUnitaryEquivalence.spin_unitary_equivalence' depends on axioms: [propext, Classical.choice, Quot.sound]
```

## Two descriptions of the same angular momentum

Suppose that two calculations describe the angular momentum of one system by the matrices $A_x,A_y,A_z$ and $B_x,B_y,B_z$. An invertible $S$ with $A_iS=SB_i$ for all three components shows that they agree as algebra, since $B_i=S^{-1}A_iS$. Quantum mechanics asks for more: the translation of states should preserve inner products, and with them probabilities.

A general $S$ does not do this. Take two copies of spin one half, with $A_i=B_i=s_i\oplus s_i$, and let $S$ be $1$ on the first copy and $2$ on the second. It commutes with every component, but it changes the relative weight of the two copies in a superposition. A unitary $U$ with $A_iU=UB_i$ preserves all inner products. It sends a normalised state $\psi$ of the second description to a normalised state $U\psi$ of the first, and
$$\langle U\psi|A_i|U\psi\rangle=\langle\psi|B_i|\psi\rangle .$$

For finite spin systems the question arises in simulation when two programs use different basis orders or phases. Solving the linear equations $A_iS=SB_i$ may give an $S$ that is not unitary; if it is invertible and both sets of matrices are Hermitian, a unitary solution exists as well.

## What the theorems say

The finite type `n` labels the basis states, and an observable is a `Matrix n n ℂ`. The type `ι` labels the members of a family and may be any type. `Intertwines A S B` means $A_iS=SB_i$ for every label $i$, with one and the same $S$. The letter $S$ stands for this transformation and not for a spin operator. `IsUnit S` says that $S$ is invertible, and `Sᴴ` is $S^\dagger$.

`unitary_equivalence_iff` assumes that all $A_i$ are Hermitian and that an invertible $S$ intertwines them with the $B_i$. Then a unitary intertwiner exists if and only if all $B_i$ are Hermitian. No commutation relation enters, so the family may also contain a Hamiltonian or other observables.

`IsSpinTriple` adds the angular momentum algebra. It requires three Hermitian matrices, labelled $0,1,2$ for $x,y,z$, with
$$[A_0,A_1]=\mathrm i A_2,\qquad [A_1,A_2]=\mathrm i A_0,\qquad [A_2,A_0]=\mathrm i A_1,$$
in units where $\hbar=1$. The name is wider than "spin $j$": orbital angular momentum on a finite multiplet, several coupled spins and three zero matrices all qualify. `spin_unitary_equivalence` assumes these relations for $A$ only. For $B$ it assumes Hermiticity, and it concludes both that $B$ obeys the cyclic relations and that a unitary intertwiner exists.

Hermiticity of $B$ is a separate condition even when the commutators are right. With $A_i=s_i$ and $S=\mathrm{diag}(1,2)$, the matrices $B_i=S^{-1}s_iS$ obey the cyclic relations, but
$$B_x=\begin{pmatrix}0&1\\ \tfrac14&0\end{pmatrix}$$
is not Hermitian, so no unitary matrix relates the two triples.

The existence of $S$ is a hypothesis; it is not derived from equal spin content. The step from a real system to these matrices is also left to the user: for an exact description one chooses a finite-dimensional space that the operators map into itself, and writes them in an orthonormal basis, where self-adjoint operators become Hermitian matrices.

## The product $SS^\dagger$ commutes with the observables

The adjoint of $A_iS=SB_i$ is $S^\dagger A_i=B_iS^\dagger$, because $A_i$ and $B_i$ are Hermitian. Hence
$$A_iSS^\dagger=SB_iS^\dagger=SS^\dagger A_i .$$
This is `gram_commutes`. Its proof applies `conjTranspose` to the intertwining relation and then rewrites in the same order. The word "gram" in the name refers to $SS^\dagger$, whereas many texts keep it for $S^\dagger S$.

## An inverse square root that respects commutation

Write $P=SS^\dagger$. For a vector $v\neq0$ we have $v^\dagger Pv=\|S^\dagger v\|^2>0$, since $S^\dagger$ is invertible. So $P=VDV^\dagger$, with $V$ unitary and $D$ diagonal with entries $d_j>0$. Let $E$ be diagonal with entries $e_j=d_j^{-1/2}$, and set $R=VEV^\dagger$. Then $R^\dagger=R$ and
$$RPR=VEDEV^\dagger=1 .$$

Now let $M$ commute with $P$. In the eigenbasis, $N=V^\dagger MV$ commutes with $D$, which reads $N_{ij}d_j=d_iN_{ij}$, or
$$(d_i-d_j)N_{ij}=0 .$$
If $d_i\ne d_j$, then $N_{ij}=0$. If $d_i=d_j$, then $e_i=e_j$. In both cases $N_{ij}e_j=e_iN_{ij}$, so $N$ commutes with $E$, and therefore $M=VNV^\dagger$ commutes with $R$.

`diagonal_inverse_sqrt` treats the diagonal matrix, and its `by_cases` is the distinction between equal and different eigenvalues. `gram_inverse_sqrt` carries the result over to $P$. It takes $V$ and the $d_j$ from Mathlib's spectral theorem. Positivity is reached slightly differently from the argument above: the eigenvalues of a positive semidefinite matrix are nonnegative, and a zero eigenvalue would make $\det P$ vanish, although $\det S\neq0$. The `calc` blocks then pass to the eigenbasis and back by inserting $V^\dagger V=1$ and $VV^\dagger=1$.

## The unitary factor

Put $U=RS$. Then
$$UU^\dagger=RSS^\dagger R=1,$$
and for square matrices this makes $U$ unitary. Since $A_i$ commutes with $P$, it commutes with $R$, so
$$A_iU=A_iRS=RA_iS=RSB_i=UB_i .$$
This $U$ is the unitary factor in the polar decomposition of $S$. In the example with two copies of spin one half, $R$ is $1$ on the first copy and $\tfrac12$ on the second, and $U$ is the identity.

Conversely, if a unitary $U$ intertwines the families, then $B_i=U^\dagger A_iU$, which is Hermitian because $A_i$ is. The two bullets in the proof of `unitary_equivalence_iff` are these two directions, with the converse first.

## Spin relations for the second triple

Moving $S$ to the right twice gives $SB_iB_j=A_iSB_j=A_iA_jS$. If $[A_i,A_j]=\mathrm iA_k$, then
$$S[B_i,B_j]=[A_i,A_j]S=\mathrm iA_kS=S(\mathrm iB_k),$$
and cancelling $S$ leaves $[B_i,B_j]=\mathrm iB_k$. `commutator_transport` does this, with `hS.mul_left_cancel` for the cancellation. `spin_unitary_equivalence` uses it for the three cyclic relations and takes the unitary matrix from the general theorem.

`spinHalf_witness` confirms that the opening example meets every assumption of the spin theorem. It checks the commutators and the intertwining relation entry by entry, and invertibility through the determinant. The matrices `spinHalfTurned` are the spin components after a half-turn about the $x$ axis, which reverses $y$ and $z$.

## When $S$ is already unitary up to a factor

The same argument gives a sharper result for an irreducible family, which is stated here without a formal proof. Let an invertible $S$ intertwine two Hermitian families, let the dimension be nonzero, and suppose that only multiples of the identity commute with all $A_i$, as for a single spin $j$. Then $SS^\dagger=c\cdot1$ with $c>0$, and $S/\sqrt c$ is unitary. The opening example has $c=4$.
